import Mathlib

/-!
# Explicit finite-difference update of a convective surface node

Heat flows in one dimension through a source-free slab with constant conductivity ks, density rs and specific heat cs. Nodes are dxs apart. The surface node owns a half cell of width dxs/2 and exchanges heat with an ambient at temperature Ta through the heat transfer coefficient hs. Fluxes during a time step dts are evaluated at its start, when the surface node has temperature T0 and its neighbour T1. All these quantities are taken positive. upd is the surface temperature after the step, Bis = hs·dxs/ks is the cell Biot number, and Fos = ks·dts/(rs·cs·dxs²) is the cell Fourier number.

Each step multiplies a perturbation by I − Fos·A, where the surface row of the matrix A has entries 2(1 + b) and −2, with b again the cell Biot number. r is the ratio of the node weights rⁱ used to bound the eigenvalues of A.
-/

open Real

namespace ExplicitFiniteDifferenceUpdateOfA

/-- The explicit energy balance of the half cell gives the new surface temperature as (1 − 2·Fos·(1 + Bis))·T0 + 2·Fos·T1 + 2·Fos·Bis·Ta. -/
theorem surface_update_in_fourier_biot_form (ks rs cs hs dxs dts T0 T1 Ta Bis Fos upd : ℝ) (hks : 0 < ks) (hrs : 0 < rs)
    (hcs : 0 < cs) (hhs : 0 < hs) (hdxs : 0 < dxs) (hdts : 0 < dts) (hT0 : 0 < T0)
    (hT1 : 0 < T1) (hTa : 0 < Ta) (eBis : Bis = hs * dxs / ks)
    (eFos : Fos = ks * dts / (rs * cs * dxs ^ 2))
    (eupd : upd = T0 + 2 * dts / (rs * cs * dxs) * (hs * (Ta - T0) + ks * (T1 - T0) / dxs)) :
    upd = (1 - 2 * Fos * (1 + Bis)) * T0 + 2 * Fos * T1 + 2 * Fos * Bis * Ta := by
  subst eupd eFos eBis
  field_simp
  ring

/-- The derivative of the new surface temperature with respect to the old one, T0, at fixed T1 and Ta, is 1 − 2·Fos·(1 + Bis). -/
theorem surface_update_derivative_in_own_temperature (ks rs cs hs dxs dts T0 T1 Ta Bis Fos : ℝ) (hks : 0 < ks) (hrs : 0 < rs) (hcs : 0 < cs)
    (hhs : 0 < hs) (hdxs : 0 < dxs) (hdts : 0 < dts) (hT0 : 0 < T0) (hT1 : 0 < T1)
    (hTa : 0 < Ta) (eBis : Bis = hs * dxs / ks) (eFos : Fos = ks * dts / (rs * cs * dxs ^ 2)) :
    deriv (fun T0 ↦ T0 + 2 * dts / (rs * cs * dxs) * (hs * (Ta - T0) + ks * (T1 - T0) / dxs)) T0 = 1 - 2 * Fos * (1 + Bis) := by
  subst eFos eBis
  have hder : HasDerivAt (fun T0 ↦ T0 + 2 * dts / (rs * cs * dxs) * (hs * (Ta - T0) + ks * (T1 - T0) / dxs)) _ T0 :=
    (hasDerivAt_id' _).fun_add (((((hasDerivAt_id' _).const_sub Ta).const_mul hs).fun_add ((((hasDerivAt_id' _).const_sub T1).const_mul ks).div_const dxs)).const_mul (2 * dts / (rs * cs * dxs)))
  rw [hder.deriv]
  field_simp
  ring

/-- The heat capacity per unit area of the half cell, rs·cs·dxs/2, divided by the sum of its conductances per unit area, ks/dxs + hs, equals the time rs·cs·dxs²/(2(ks + hs·dxs)). -/
theorem surface_capacity_over_total_conductance (ks rs cs hs dxs : ℝ) (hks : 0 < ks) (hrs : 0 < rs) (hcs : 0 < cs) (hhs : 0 < hs)
    (hdxs : 0 < dxs) :
    rs * cs * dxs / 2 / (ks / dxs + hs) = rs * cs * dxs ^ 2 / (2 * (ks + hs * dxs)) := by
  field_simp

/-- For b > 0 and the weight ratio r = √(1 + b²) − b, the weighted sum 2(1 + b) + 2r of the absolute entries in the surface row of A equals 2 + 2√(1 + b²). -/
theorem surface_row_weighted_sum (b r : ℝ) (hb : 0 < b) (er : r = √(1 + b ^ 2) - b) :
    2 * (1 + b) + 2 * r = 2 + 2 * √(1 + b ^ 2) := by
  subst er
  ring

end ExplicitFiniteDifferenceUpdateOfA
